import Mathlib

/-!
# Trap Creation and Filling in a Tunnel Oxide

Program and erase pulses drive electrons through a tunnel oxide that is initially free of traps. The pulses create electron traps at the constant rate g per unit area. Each empty trap captures an electron with the constant probability k per unit time, and a filled trap stays filled. The time t counts pulse time alone, and nn is the number of filled traps per unit area at time t.

The scaled time is th = k·t, and y = k·nn/g is the scaled density of filled traps. With a fixed depth profile of the traps and no other oxide charge, the voltage drift, read at a fixed cathode field, is proportional to y.
-/

open Real

namespace TrapCreationAndFillingInA

/-- The filled-trap density g·t − (g/k)·(1 − exp(−k·t)) grows at a rate equal to k times the density of empty traps, g·t − nn. -/
theorem filled_trap_density_satisfies_rate_equation (t k g nn : ℝ) (ht : 0 < t) (hk : 0 < k) (hg : 0 < g)
    (enn : nn = g * t - g / k * (1 - exp ((-k) * t))) :
    deriv (fun t ↦ g * t - g / k * (1 - exp ((-k) * t))) t = k * (g * t - nn) := by
  subst enn
  have hder : HasDerivAt (fun t ↦ g * t - g / k * (1 - exp ((-k) * t))) _ t :=
    ((hasDerivAt_id' _).const_mul g).fun_sub ((((hasDerivAt_id' _).const_mul (-k)).exp.const_sub 1).const_mul (g / k))
  rw [hder.deriv]
  field_simp
  ring

/-- The expression for the filled-trap density vanishes at zero pulse time. -/
theorem filled_trap_density_zero_at_start (k g : ℝ) (hk : 0 < k) (hg : 0 < g) :
    g * 0 - g / k * (1 - exp ((-k) * 0)) = 0 := by
  norm_num

/-- For the scaled drift y = th − 1 + exp(−th), the scaled time th times the derivative of y with respect to th exceeds y by 1 − (1 + th)·exp(−th). -/
theorem scaled_drift_derivative_identity (th y : ℝ) (hth : 0 < th) (ey : y = th - 1 + exp (-th)) :
    th * deriv (fun th ↦ th - 1 + exp (-th)) th - y = 1 - (1 + th) * exp (-th) := by
  subst ey
  have hder : HasDerivAt (fun th ↦ th - 1 + exp (-th)) _ th :=
    ((hasDerivAt_id' _).sub_const 1).fun_add (hasDerivAt_id' _).fun_neg.exp
  rw [hder.deriv]
  ring

end TrapCreationAndFillingInA
